import Mathlib

/-!
# Mean potential at the contacts of a doped gated channel

A gated channel runs from the source at x = 0 to the drain at x = L and carries the uniform charge density qN of its donors, where q is the elementary charge and N the mean donor density. Mobile charge is set to zero. The potential φ, averaged over the cross-section and measured from the effective gate potential, obeys φ″ − φ/s² = −qN/ε, with ε the absolute permittivity of the channel. The solution considered is φ(x) = f + (p − f) cosh((x − L/2)/s) / cosh(L/(2s)).

Here L is the channel length, s the scale length that describes the coupling to the gate, p the fixed potential common to source and drain, and f = qNs²/ε the constant potential that balances the donor charge.
-/

open Real

namespace MeanPotentialAtTheContactsOf

/-- At the source, x = 0, the expression for the mean potential equals the contact potential p. -/
theorem mean_potential_at_source (s L p f : ℝ) (hs : 0 < s) (hL : 0 < L) (hp : 0 < p) (hf : 0 < f) :
    f + (p - f) * cosh ((0 - L / 2) / s) / cosh (L / (2 * s)) = p := by
  simp only [Real.sinh_eq, Real.cosh_eq, Real.tanh_eq_sinh_div_cosh]
  field_simp
  ring

/-- At the drain, x = L, the expression for the mean potential equals the contact potential p. -/
theorem mean_potential_at_drain (s L p f : ℝ) (hs : 0 < s) (hL : 0 < L) (hp : 0 < p) (hf : 0 < f) :
    f + (p - f) * cosh ((L - L / 2) / s) / cosh (L / (2 * s)) = p := by
  field_simp
  ring

end MeanPotentialAtTheContactsOf
